import Mathlib

/-!
# Free-molecular heat flow between two walls with partial accommodation

A collisionless gas carries heat steadily between parallel walls at temperatures T₁ and T₂. The walls trap an arriving molecule with probabilities A1 and A2 and re-emit it thermalised; otherwise they reflect it specularly. With Ss = A1+A2−A1·A2, the effective accommodation coefficient is aₑ = A1·A2/Ss.

The molecule has fs rotational degrees of freedom, and z = γ−1 = k/cᵥ, where γ is the heat capacity ratio, k Boltzmann's constant and cᵥ the constant-volume heat capacity per molecule. Further, xs = (T₁−T₂)/(T₁+T₂) and bs = (A1−A2)/Ss.

For identical walls, A1 is the common trapping probability and aₑ equals H(A1), where H(a) = a/(2−a). When rotation accommodates separately, Rs is its probability of equilibrating per impact, ths = 4/(4+fs) is the weight of translation, and abs_mean is the energy accommodation coefficient of a single wall facing an equilibrium gas.
-/

open Real

namespace FreeMolecularHeatFlowBetweenTwo

/-- The reciprocal of the effective accommodation coefficient, Ss/(A1·A2), equals 1/A1 + 1/A2 − 1. -/
theorem reciprocal_effective_accommodation (A1 A2 Ss : ℝ) (hA1 : 0 < A1) (hA2 : 0 < A2) (eSs : Ss = A1 + A2 - A1 * A2) :
    Ss / (A1 * A2) = 1 / A1 + 1 / A2 - 1 := by
  subst eSs
  field_simp
  ring

/-- At fixed A2, the logarithmic sensitivity of the effective accommodation coefficient to A1 is A1·∂(ln aₑ)/∂A1 = aₑ/A1. -/
theorem logarithmic_sensitivity_of_effective_accommodation (A1 A2 Ss : ℝ) (hA1 : 0 < A1) (hA2 : 0 < A2) (hne : A1 + A2 - A1 * A2 ≠ 0)
    (hne1 : Ss ≠ 0) (eSs : Ss = A1 + A2 - A1 * A2) :
    A1 * deriv (fun A1 ↦ log (A1 * A2 / (A1 + A2 - A1 * A2))) A1 = A1 * A2 / Ss / A1 := by
  subst eSs
  have hder : HasDerivAt (fun A1 ↦ log (A1 * A2 / (A1 + A2 - A1 * A2))) _ A1 :=
    (((hasDerivAt_id' _).mul_const A2).fun_div (((hasDerivAt_id' _).add_const A2).fun_sub ((hasDerivAt_id' _).mul_const A2)) hne).log (by positivity)
  rw [hder.deriv]
  field_simp
  ring

/-- For the heat capacity ratio γ = (5+fs)/(3+fs) of a rigid rotor, the factor (γ+1)/(γ−1) equals 4 + fs. -/
theorem heat_capacity_ratio_factor_of_rigid_rotor (fs : ℝ) (hfs : 0 < fs) (hne : (5 + fs) / (3 + fs) - 1 ≠ 0) :
    ((5 + fs) / (3 + fs) + 1) / ((5 + fs) / (3 + fs) - 1) = 4 + fs := by
  field_simp
  ring

/-- With cᵥ/k = 1/z and γ = 1 + z, the quantity cᵥ/k + 1/2 equals (γ+1)/(2(γ−1)). -/
theorem heat_capacity_plus_half_in_terms_of_gamma (z : ℝ) (hz : 0 < z) (hne : 2 * (1 + z - 1) ≠ 0) :
    1 / z + 1 / 2 = (1 + z + 1) / (2 * (1 + z - 1)) := by
  grind

/-- The expression 2/((1+bs)√(1+xs) + (1−bs)√(1−xs)) is the model's heat flux divided by the first-order formula at the same pressure and mean wall temperature. For bs > 0, its derivative with respect to xs at xs = 0 is −bs/2. -/
theorem heat_flux_ratio_slope_at_equal_temperatures (bs : ℝ) (hbs : 0 < bs) (hne : (1 + bs) * √(1 + 0) + (1 - bs) * √(1 - 0) ≠ 0) :
    deriv (fun xs ↦ 2 / ((1 + bs) * √(1 + xs) + (1 - bs) * √(1 - xs))) 0 = (-bs) / 2 := by
  have hder : HasDerivAt (fun xs ↦ 2 / ((1 + bs) * √(1 + xs) + (1 - bs) * √(1 - xs))) _ 0 :=
    (hasDerivAt_const _ 2).fun_div (((((hasDerivAt_id' _).const_add 1).sqrt (by positivity)).const_mul (1 + bs)).fun_add ((((hasDerivAt_id' _).const_sub 1).sqrt (by positivity)).const_mul (1 - bs))) (by positivity)
  rw [hder.deriv]
  ring

/-- For identical walls with abs_mean = ths·A1 + (1−ths)·Rs, the combined coefficient of translation and rotation, ths·H(A1) + (1−ths)·H(Rs), minus the single-wall estimate H(abs_mean) equals 2·ths·(1−ths)·(A1−Rs)²/((2−A1)(2−Rs)(2−abs_mean)). -/
theorem effective_accommodation_minus_single_wall_estimate (A1 Rs ths abs_mean : ℝ) (hA1 : 0 < A1) (hRs : 0 < Rs) (hths : 0 < ths)
    (hne : 2 - A1 ≠ 0) (hne1 : 2 - Rs ≠ 0) (hne2 : 2 - abs_mean ≠ 0)
    (hne3 : (2 - A1) * (2 - Rs) * (2 - abs_mean) ≠ 0)
    (eabs_mean : abs_mean = ths * A1 + (1 - ths) * Rs) :
    ths * A1 / (2 - A1) + (1 - ths) * Rs / (2 - Rs) - abs_mean / (2 - abs_mean) = 2 * ths * (1 - ths) * (A1 - Rs) ^ 2 / ((2 - A1) * (2 - Rs) * (2 - abs_mean)) := by
  subst eabs_mean
  field_simp
  ring

/-- For identical walls, the fraction A1/(2·A1−A1²) of the molecules arriving at one wall that last desorbed from the other equals (1 + H(A1))/2. -/
theorem arriving_fraction_from_opposite_identical_wall (A1 : ℝ) (hA1 : 0 < A1) (hne : A1 + A1 - A1 * A1 ≠ 0) (hne1 : 2 - A1 ≠ 0) :
    A1 / (A1 + A1 - A1 * A1) = (1 + A1 / (2 - A1)) / 2 := by
  grind

end FreeMolecularHeatFlowBetweenTwo
